import Mathlib

/-!
# Crank–Nicolson time-step error in effective energies and bare line positions

Kohn–Sham orbitals are propagated by the Crank–Nicolson scheme with time step d and the Hamiltonian frozen at its ground-state form; hb is ħ, and w = 2·hb/d is the energy defined by the step. An eigenstate of energy en then evolves with the effective energy w·arctan(en/w), which is taken as given here. The variable y is an energy over which its slope is integrated.

A line joins an occupied level at mm − om/2 to an empty level at mm + om/2. Here om > 0 is the bare transition energy, and mm is the midpoint of the two levels, measured from the energy zero used in the propagator. The computed line position is the difference of their effective energies. Its shift from om, to second order in d, is δ₂ = −[(mm + om/2)³ − (mm − om/2)³]·d²/(12·hb²), also taken as given.
-/

open Real

namespace CrankNicolsonTimeStepErrorIn

/-- The derivative of the effective energy w·arctan(en/w) with respect to the energy en is w²/(w² + en²). -/
theorem effective_energy_slope (en w : ℝ) (hw : 0 < w) (hne : w ^ 2 + en ^ 2 ≠ 0) :
    deriv (fun en ↦ w * arctan (en / w)) en = w ^ 2 / (w ^ 2 + en ^ 2) := by
  have hder : HasDerivAt (fun en ↦ w * arctan (en / w)) _ en :=
    ((hasDerivAt_id' _).div_const w).arctan.const_mul w
  rw [hder.deriv]
  field_simp

/-- The slope w²/(w² + y²) of the effective energy at y equals 1 − y²/w² plus the remainder y⁴/[w²(w² + y²)]. -/
theorem slope_expansion_with_exact_remainder (y w : ℝ) (hw : 0 < w) (hne : w ^ 2 + y ^ 2 ≠ 0) (hne1 : w ^ 2 * (w ^ 2 + y ^ 2) ≠ 0) :
    w ^ 2 / (w ^ 2 + y ^ 2) = 1 - y ^ 2 / w ^ 2 + y ^ 4 / (w ^ 2 * (w ^ 2 + y ^ 2)) := by
  field_simp
  ring

/-- The second-order line shift δ₂, given by the difference of the cubed level energies, equals −om·(om² + 12·mm²)·d²/(48·hb²). -/
theorem second_order_shift_in_terms_of_midpoint (mm om d hb : ℝ) (hom : 0 < om) (hd : 0 < d) (hhb : 0 < hb) :
    (-((mm + om / 2) ^ 3 - (mm - om / 2) ^ 3)) * d ^ 2 / (12 * hb ^ 2) = (-om) * (om ^ 2 + 12 * mm ^ 2) * d ^ 2 / (48 * hb ^ 2) := by
  ring

/-- At fixed om and w, the derivative of the computed line position with respect to the midpoint mm is −2·mm·om·w² divided by [w² + (mm + om/2)²]·[w² + (mm − om/2)²]. -/
theorem line_position_derivative_wrt_midpoint (mm w om : ℝ) (hw : 0 < w) (hom : 0 < om)
    (hne : (w ^ 2 + (mm + om / 2) ^ 2) * (w ^ 2 + (mm - om / 2) ^ 2) ≠ 0) :
    deriv (fun mm ↦ w * (arctan ((mm + om / 2) / w) - arctan ((mm - om / 2) / w))) mm = (-2) * mm * om * w ^ 2 / ((w ^ 2 + (mm + om / 2) ^ 2) * (w ^ 2 + (mm - om / 2) ^ 2)) := by
  have hder : HasDerivAt (fun mm ↦ w * (arctan ((mm + om / 2) / w) - arctan ((mm - om / 2) / w))) _ mm :=
    ((((hasDerivAt_id' _).add_const (om / 2)).div_const w).arctan.fun_sub (((hasDerivAt_id' _).sub_const (om / 2)).div_const w).arctan).const_mul w
  rw [hder.deriv]
  field_simp
  ring

/-- With the energy zero on a level, so that mm² = (om/2)², the factor om·(om² + 12·mm²) in δ₂ equals 4·om³, four times its value for a zero midway between the levels. -/
theorem shift_factor_fourfold_with_zero_on_level (om : ℝ) (hom : 0 < om) :
    om * (om ^ 2 + 12 * (om / 2) ^ 2) = 4 * om ^ 3 := by
  ring

end CrankNicolsonTimeStepErrorIn
